import Mathlib

/-!
# Growth of ZnSe by vapour transport in hydrogen

Zinc vapour diffuses from a warmer ZnSe source through stagnant hydrogen to a cooler seed. Selenium is in excess at uniform, fixed pressure, and zinc is dilute and limits the rate. The equilibrium zinc pressure is proportional to exp(−w/t), where t is the absolute temperature and w the constant sublimation enthalpy per mole of ZnSe divided by the gas constant. Its values at the source and seed temperatures are ps and pc; p1 is the actual zinc pressure beside the seed. The conductances gD (diffusion across the gap) and gK (seed surface) are molar fluxes per unit area and per unit pressure difference. Two runs differ only in total pressure, Pa1 and Pa2, and have growth rates va1 and va2. Pst is the total pressure at which the diffusion and surface resistances are equal, and C0 is the growth rate in the surface limit.
-/

open Real

namespace GrowthOfZnseByVapourTransport

/-- The temperature derivative of the factor exp(−w/t) in the equilibrium zinc pressure is the factor itself times w/t². -/
theorem deriv_equilibrium_pressure_factor (t w : ℝ) (ht : 0 < t) (hw : 0 < w) :
    deriv (fun t ↦ exp ((-w) / t)) t = exp ((-w) / t) * w / t ^ 2 := by
  have hder : HasDerivAt (fun t ↦ exp ((-w) / t)) _ t :=
    ((hasDerivAt_const _ (-w)).fun_div (hasDerivAt_id' _) (by positivity)).exp
  rw [hder.deriv]
  ring

/-- If the zinc pressure beside the seed is the mean of ps and pc weighted by gD and gK, the diffusion flux from the source equals the net flux onto the seed. -/
theorem diffusion_flux_eq_surface_flux (gD gK ps pc p1 : ℝ) (hgD : 0 < gD) (hgK : 0 < gK) (hps : 0 < ps) (hpc : 0 < pc)
    (ep1 : p1 = (gD * ps + gK * pc) / (gD + gK)) :
    gD * (ps - p1) = gK * (p1 - pc) := by
  subst ep1
  field_simp
  ring

/-- At the same zinc pressure beside the seed, the diffusion flux is the difference of the two equilibrium pressures divided by the sum of the diffusion and surface resistances. -/
theorem flux_eq_pressure_difference_div_sum_of_resistances (gD gK ps pc p1 : ℝ) (hgD : 0 < gD) (hgK : 0 < gK) (hps : 0 < ps) (hpc : 0 < pc)
    (ep1 : p1 = (gD * ps + gK * pc) / (gD + gK)) :
    gD * (ps - p1) = (ps - pc) / (1 / gD + 1 / gK) := by
  subst ep1
  field_simp
  ring

/-- For growth rates of the form C0/(1 + P/Pst) at total pressures P = Pa1 and P = Pa2, the product of pressure and rate in the second run minus that in the first equals Pst times (va1 − va2). -/
theorem crossover_pressure_relation_from_two_runs (Pa1 Pa2 Pst C0 va1 va2 : ℝ) (hPa1 : 0 < Pa1) (hPa2 : 0 < Pa2) (hPst : 0 < Pst)
    (hC0 : 0 < C0) (eva1 : va1 = C0 / (1 + Pa1 / Pst)) (eva2 : va2 = C0 / (1 + Pa2 / Pst)) :
    Pa2 * va2 - Pa1 * va1 = Pst * (va1 - va2) := by
  subst eva2 eva1
  field_simp
  ring

end GrowthOfZnseByVapourTransport
